import Mathlib

/-!
# Band offset at a semiconductor junction and the error from mixed energy zeros

Two semiconductors A and B, such as GaN and AlN, form a junction with a linear interface dipole. Electron energies count positive upwards. In each material, xa and xb are the depths of the conduction edge below that material's vacuum level, pa and pb the depths of the charge neutrality level below the same vacuum level, za and zb the heights of the neutrality level above the valence edge, and ga and gb the band gaps. The factor s is the ratio of the neutrality-level difference (B minus A) that remains with the dipole to its value pa − pb without it. The conduction offset, B minus A, is taken as foff = (xa − pa) − (xb − pb) + s·(pa − pb). fslip is the same expression with the height zb wrongly entered for the depth pb. dd is an increase of both vacuum-referred depths of B.
-/

open Real

namespace BandOffsetAtASemiconductorJunction

/-- At s = 1 the conduction offset equals the difference xa − xb of the electron affinities. The depths of the neutrality levels cancel. -/
theorem conduction_offset_without_screening (xa xb pa pb : ℝ) (hxa : 0 < xa) (hxb : 0 < xb) (hpa : 0 < pa) (hpb : 0 < pb) :
    xa - pa - (xb - pb) + 1 * (pa - pb) = xa - xb := by
  ring

/-- At s = 0, with each neutrality depth written as affinity plus gap minus height, the conduction offset is the distance from the neutrality level up to the conduction edge in B minus that in A. -/
theorem conduction_offset_with_aligned_neutrality_levels (xa xb za zb ga gb : ℝ) (hxa : 0 < xa) (hxb : 0 < xb) (hza : 0 < za) (hzb : 0 < zb)
    (hga : 0 < ga) (hgb : 0 < gb) :
    xa - (xa + ga - za) - (xb - (xb + gb - zb)) + 0 * (xa + ga - za - (xb + gb - zb)) = gb - zb - (ga - za) := by
  ring

/-- Entering the height zb in place of the depth pb changes the conduction offset by (1 − s)·(zb − pb). -/
theorem offset_error_from_height_used_as_depth_in_b (xa xb pa pb zb s foff fslip : ℝ) (hxa : 0 < xa) (hxb : 0 < xb) (hpa : 0 < pa)
    (hpb : 0 < pb) (hzb : 0 < zb) (hs : 0 < s)
    (efoff : foff = xa - pa - (xb - pb) + s * (pa - pb))
    (efslip : fslip = xa - pa - (xb - zb) + s * (pa - zb)) :
    fslip - foff = (1 - s) * (zb - pb) := by
  subst efslip efoff
  ring

/-- With material B on both sides, entering the neutrality level as a depth on the left and as a height on the right makes the offset formula return (1 − s)·(zb − pb). -/
theorem false_step_in_uniform_crystal (xb pb zb s : ℝ) (hxb : 0 < xb) (hpb : 0 < pb) (hzb : 0 < zb) (hs : 0 < s) :
    xb - pb - (xb - zb) + s * (pb - zb) = (1 - s) * (zb - pb) := by
  ring

/-- Entering the height za in place of the depth pa, with the depth of B correct, changes the conduction offset by −(1 − s)·(za − pa). -/
theorem offset_error_from_height_used_as_depth_in_a (xa xb pa pb za s foff : ℝ) (hxa : 0 < xa) (hxb : 0 < xb) (hpa : 0 < pa) (hpb : 0 < pb)
    (hza : 0 < za) (hs : 0 < s) (efoff : foff = xa - pa - (xb - pb) + s * (pa - pb)) :
    xa - za - (xb - pb) + s * (za - pb) - foff = (-(1 - s)) * (za - pa) := by
  subst efoff
  ring

/-- Entering heights in place of depths for both materials changes the conduction offset by 1 − s times the difference between pa − pb and za − zb. -/
theorem offset_error_from_heights_used_as_depths_in_both (xa xb pa pb za zb s foff : ℝ) (hxa : 0 < xa) (hxb : 0 < xb) (hpa : 0 < pa)
    (hpb : 0 < pb) (hza : 0 < za) (hzb : 0 < zb) (hs : 0 < s)
    (efoff : foff = xa - pa - (xb - pb) + s * (pa - pb)) :
    xa - za - (xb - zb) + s * (za - zb) - foff = (1 - s) * (pa - pb - (za - zb)) := by
  subst efoff
  ring

/-- Subtracting the gap difference from the conduction offset gives the valence offset as the height difference za − zb plus s times the difference of the neutrality depths. Each depth is written as affinity plus gap minus height. -/
theorem valence_offset_from_neutrality_heights (xa xb za zb ga gb s : ℝ) (hxa : 0 < xa) (hxb : 0 < xb) (hza : 0 < za) (hzb : 0 < zb)
    (hga : 0 < ga) (hgb : 0 < gb) (hs : 0 < s) :
    xa - (xa + ga - za) - (xb - (xb + gb - zb)) + s * (xa + ga - za - (xb + gb - zb)) - (gb - ga) = za - zb + s * (xa + ga - za - (xb + gb - zb)) := by
  ring

/-- Increasing the affinity and the neutrality depth of B by the same amount dd changes the conduction offset by −s·dd. -/
theorem offset_change_from_surface_dipole (xa xb pa pb s dd foff : ℝ) (hxa : 0 < xa) (hxb : 0 < xb) (hpa : 0 < pa) (hpb : 0 < pb)
    (hs : 0 < s) (hdd : 0 < dd) (efoff : foff = xa - pa - (xb - pb) + s * (pa - pb)) :
    xa - pa - (xb + dd - (pb + dd)) + s * (pa - (pb + dd)) - foff = (-s) * dd := by
  subst efoff
  ring

/-- If the height zb stands in place of the depth pb and stays fixed, increasing the affinity of B by dd changes the computed conduction offset by −dd, whatever the value of s. -/
theorem erroneous_offset_change_from_surface_dipole (xa xb pa zb s dd fslip : ℝ) (hxa : 0 < xa) (hxb : 0 < xb) (hpa : 0 < pa) (hzb : 0 < zb)
    (hs : 0 < s) (hdd : 0 < dd) (efslip : fslip = xa - pa - (xb - zb) + s * (pa - zb)) :
    xa - pa - (xb + dd - zb) + s * (pa - zb) - fslip = -dd := by
  subst efslip
  ring

end BandOffsetAtASemiconductorJunction
